import Mathlib

/-!
# Entropy and nickel chemical potential in a model of liquid Cu–Ni

A model of a homogeneous Cu–Ni liquid contains ns moles of Ni and ms moles of Cu, in total Ns, with Ni mole fraction xs. Its volume is Vs, and V0s = ns·vn + ms·vm is its volume at the reference temperature ts and zero pressure, where vn and vm are the molar volumes of Ni and Cu. The temperature is tv in the first theorem and tt in the second, and q is the ratio of the volume to V0s.

The pressure is assumed to be bs·(tt − ts) − Ks·(q − 1), and mixing contributes the energy ws·ns·ms/Ns. The constant cs is the molar heat capacity at constant volume, and rs is the gas constant. St is the entropy at temperature tv, and Smix is its ideal mixing part.
-/

open Real

namespace EntropyAndNickelChemicalPotentialIn

/-- If the model liquid has the entropy St at temperature tv, then subtracting the volume term and the ideal mixing entropy from St and dividing by the total heat capacity Ns·cs gives log(tv/ts). -/
theorem log_temperature_ratio_from_entropy (Vs ns ms vn vm ts rs cs bs tv Ns Smix V0s St : ℝ) (hVs : 0 < Vs) (hns : 0 < ns)
    (hms : 0 < ms) (hvn : 0 < vn) (hvm : 0 < vm) (hts : 0 < ts) (hrs : 0 < rs) (hcs : 0 < cs)
    (hbs : 0 < bs) (htv : 0 < tv) (eNs : Ns = ns + ms)
    (eSmix : Smix = (-rs) * (ns * log (ns / Ns) + ms * log (ms / Ns)))
    (eV0s : V0s = ns * vn + ms * vm)
    (eSt : St = Ns * cs * log (tv / ts) + bs * (Vs - V0s) + Smix) :
    (St - bs * (Vs - (ns * vn + ms * vm)) - (-rs) * (ns * log (ns / (ns + ms)) + ms * log (ms / (ns + ms)))) / ((ns + ms) * cs) = log (tv / ts) := by
  subst eSt eV0s eSmix eNs
  field_simp
  ring

/-- The derivative of the model's nickel chemical potential with respect to the amount of nickel, at fixed temperature tt, volume ratio q and amount of copper, is (1 − xs)/Ns · (rs·tt/xs − 2·ws·(1 − xs)). -/
theorem deriv_nickel_chemical_potential_at_fixed_temperature_and_volume_ratio (ns ms Ks vn ws ts rs cs bs tt q Ns xs : ℝ) (hns : 0 < ns) (hms : 0 < ms) (hKs : 0 < Ks)
    (hvn : 0 < vn) (hws : 0 < ws) (hts : 0 < ts) (hrs : 0 < rs) (hcs : 0 < cs) (hbs : 0 < bs)
    (htt : 0 < tt) (hq : 0 < q) (eNs : Ns = ns + ms) (exs : xs = ns / Ns) :
    deriv (fun ns ↦ cs * tt * (1 - log (tt / ts)) + tt * (bs * vn + rs * log (ns / (ns + ms))) - bs * ts * vn - Ks * vn / 2 * (q ^ 2 - 1) + ws * (1 - ns / (ns + ms)) ^ 2) ns = (1 - xs) / Ns * (rs * tt / xs - 2 * ws * (1 - xs)) := by
  subst exs eNs
  have hder : HasDerivAt (fun ns ↦ cs * tt * (1 - log (tt / ts)) + tt * (bs * vn + rs * log (ns / (ns + ms))) - bs * ts * vn - Ks * vn / 2 * (q ^ 2 - 1) + ws * (1 - ns / (ns + ms)) ^ 2) _ ns :=
    (((((((((hasDerivAt_id' _).fun_div ((hasDerivAt_id' _).add_const ms) (by positivity)).log (by positivity)).const_mul rs).const_add (bs * vn)).const_mul tt).const_add (cs * tt * (1 - log (tt / ts)))).sub_const (bs * ts * vn)).sub_const (Ks * vn / 2 * (q ^ 2 - 1))).fun_add (((((hasDerivAt_id' _).fun_div ((hasDerivAt_id' _).add_const ms) (by positivity)).const_sub 1).fun_pow 2).const_mul ws)
  rw [hder.deriv]
  grind

end EntropyAndNickelChemicalPotentialIn
